import Mathlib

/-!
# Absorber fraction of a periodic absorber–spacer mirror: two derivatives

A semi-infinite periodic stack of absorber A and spacer B reflects a plane wave at normal incidence, near the first Bragg order. The refractive indices are 1 − δ + iβ, with small δ and β, and β_A > β_B > 0. Gm is the fraction of each period occupied by the absorber, dbs = β_A − β_B is the absorption contrast, and bs = β_B/(β_A − β_B). The mean absorption is dbs·(Gm + bs), and the first Fourier harmonic of the layer profile has amplitude sin(π·Gm)/π. Their quotient is h = π·dbs·(Gm + bs)/sin(π·Gm). To leading order, with the period tuned at each fraction, the reflectance is greatest where h is least. The theorems give two derivatives with respect to Gm, at fixed bs and dbs, used to locate this minimum: those of h and of g = sin(π·Gm) − π·(Gm + bs)·cos(π·Gm).
-/

open Real

namespace AbsorberFractionOfAPeriodicAbsorber

/-- For positive Gm, bs and dbs with sin(π·Gm) ≠ 0, the quotient h of mean absorption and harmonic amplitude has derivative π·dbs·g/sin²(π·Gm) with respect to the absorber fraction Gm, where g = sin(π·Gm) − π·(Gm + bs)·cos(π·Gm). -/
theorem deriv_absorption_to_harmonic_quotient (Gm bs dbs : ℝ) (hGm : 0 < Gm) (hbs : 0 < bs) (hdbs : 0 < dbs) (hne : sin (π * Gm) ≠ 0)
    (hne1 : (sin (π * Gm)) ^ 2 ≠ 0) :
    deriv (fun Gm ↦ π * dbs * (Gm + bs) / sin (π * Gm)) Gm = π * dbs * (sin (π * Gm) - π * (Gm + bs) * cos (π * Gm)) / (sin (π * Gm)) ^ 2 := by
  have hder : HasDerivAt (fun Gm ↦ π * dbs * (Gm + bs) / sin (π * Gm)) _ Gm :=
    (((hasDerivAt_id' _).add_const bs).const_mul (π * dbs)).fun_div ((hasDerivAt_id' _).const_mul π).sin hne
  rw [hder.deriv]
  ring

/-- For positive Gm and bs, the factor g = sin(π·Gm) − π·(Gm + bs)·cos(π·Gm) in the slope of h has derivative π²·(Gm + bs)·sin(π·Gm) with respect to the absorber fraction Gm. -/
theorem deriv_numerator_factor_of_quotient_slope (Gm bs : ℝ) (hGm : 0 < Gm) (hbs : 0 < bs) :
    deriv (fun Gm ↦ sin (π * Gm) - π * (Gm + bs) * cos (π * Gm)) Gm = π ^ 2 * (Gm + bs) * sin (π * Gm) := by
  have hder : HasDerivAt (fun Gm ↦ sin (π * Gm) - π * (Gm + bs) * cos (π * Gm)) _ Gm :=
    ((hasDerivAt_id' _).const_mul π).sin.fun_sub ((((hasDerivAt_id' _).add_const bs).const_mul π).fun_mul ((hasDerivAt_id' _).const_mul π).cos)
  rw [hder.deriv]
  ring

end AbsorberFractionOfAPeriodicAbsorber
